import Mathlib

/-!
# Sheath field and edge ion energy at a floating electron emitter

A planar, steady, collisionless sheath lies in front of a floating electron emitter. Ions enter with a single energy, plasma electrons have a Boltzmann density, and emitted electrons start from rest. The sheath edge is quasineutral and field-free, and the Bohm criterion is taken as marginal in the second and third theorems.

Energies are in units of k_BT_e, with T_e the plasma-electron temperature. P and x are the potential-energy drop e·Δφ from edge to emitter, and en and ex the ion kinetic energy at the edge. s is the emitted fraction of the electron density at the edge, and rx the ratio of emitted to plasma electron density there. g is the emitted electron flux divided by the plasma-electron flux striking the emitter. wx is half the squared field at the emitter, the field in units of k_BT_e/(eλ_D), with λ_D the Debye length for T_e and the edge ion density.
-/

open Real

namespace SheathFieldAndEdgeIonEnergy

/-- The expression for half the squared scaled field in the sheath, with its ion, plasma-electron and emitted-electron terms, is zero at the sheath edge. -/
theorem half_squared_field_zero_at_sheath_edge (P s en : ℝ) (hP : 0 < P) (hs : 0 < s) (hen : 0 < en) :
    2 * en * (√(1 + 0 / en) - 1) - (1 - s) * (1 - exp (-0)) - 2 * s * P * (1 - √(1 - 0 / P)) = 0 := by
  norm_num

/-- The edge ion energy given by the marginal Bohm criterion with an emitted fraction rx/(1 + rx) equals (1 + rx)/(2 − rx/x). -/
theorem marginal_bohm_ion_energy_from_density_ratio (x g rx ex : ℝ) (hx : 0 < x) (hg : 0 < g) (hne : 2 - rx / x ≠ 0)
    (hne1 : 2 * (1 - rx / (1 + rx) - rx / (1 + rx) / (2 * x)) ≠ 0)
    (erx : rx = g * exp (-x) / √(4 * π * x)) (eex : ex = (1 + rx) / (2 - rx / x)) :
    1 / (2 * (1 - rx / (1 + rx) - rx / (1 + rx) / (2 * x))) = ex := by
  subst eex erx
  field_simp
  ring

/-- At the emitter, the expression for half the squared scaled field with an emitted fraction rx/(1 + rx) equals the ion term 2·ex·(√(1 + x/ex) − 1) minus the combined electron term (1 − exp(−x) + 2·rx·x)/(1 + rx). -/
theorem half_squared_wall_field_from_density_ratio (x g rx ex wx : ℝ) (hx : 0 < x) (hg : 0 < g) (hne : 2 - rx / x ≠ 0) (hne1 : ex ≠ 0)
    (erx : rx = g * exp (-x) / √(4 * π * x)) (eex : ex = (1 + rx) / (2 - rx / x))
    (ewx : wx = 2 * ex * (√(1 + x / ex) - 1) - (1 - exp (-x) + 2 * rx * x) / (1 + rx)) :
    2 * ex * (√(1 + x / ex) - 1) - (1 - rx / (1 + rx)) * (1 - exp (-x)) - 2 * (rx / (1 + rx)) * x * (1 - √(1 - x / x)) = wx := by
  subst ewx eex erx
  field_simp
  ring

end SheathFieldAndEdgeIonEnergy
